import Mathlib

/-!
# Pressure under a tilted wafer above a permeable polishing pad

A rigid, non-rotating wafer of radius A sits above a pad moving in a straight line at speed v. The central gap is w and narrows along the motion with small tilt t (radians). The pad is a thin, rigid, saturated porous layer of thickness L and permeability k, sealed below. The slurry is Newtonian and incompressible, with viscosity m; the flow is steady, without inertia or slip.

Lubrication flow in the gap and Darcy flow in the pad, with ambient pressure at the rim, give to first order in t the pressure above ambient

pd = m·v·t·(A² − X² − Y²)/(8·Cn).

Here X and Y are coordinates measured from the wafer centre, and Cn = w³/12 + k·L is the combined flow conductance of gap and pad multiplied by the viscosity. The theorems take this profile as given.
-/

open Real

namespace PressureUnderATiltedWaferAbove

/-- At the wafer centre, X = Y = 0, the pressure profile takes the value 3·m·v·t·A²/(2·(w³ + 12·k·L)). -/
theorem pressure_profile_at_wafer_centre (w m v t k L A : ℝ) (hw : 0 < w) (hm : 0 < m) (hv : 0 < v) (ht : 0 < t) (hk : 0 < k)
    (hL : 0 < L) (hA : 0 < A) :
    m * v * t * (A ^ 2 - 0 ^ 2 - 0 ^ 2) / (8 * (w ^ 3 / 12 + k * L)) = 3 * m * v * t * A ^ 2 / (2 * (w ^ 3 + 12 * k * L)) := by
  field_simp
  ring

/-- At a point with X > 0 and Y > 0 where pd is nonzero, the pressure profile for an impermeable pad (k = 0), divided by the pressure pd for the permeable pad at the same gap and tilt, equals 1 + 12·k·L/w³. -/
theorem impermeable_to_permeable_pressure_ratio (w m v t k L A X Y Cn pd : ℝ) (hw : 0 < w) (hm : 0 < m) (hv : 0 < v) (ht : 0 < t)
    (hk : 0 < k) (hL : 0 < L) (hA : 0 < A) (hX : 0 < X) (hY : 0 < Y) (hne : pd ≠ 0)
    (hne1 : 8 * (w ^ 3 / 12 + 0 * L) ≠ 0) (eCn : Cn = w ^ 3 / 12 + k * L)
    (epd : pd = m * v * t * (A ^ 2 - X ^ 2 - Y ^ 2) / (8 * Cn)) :
    m * v * t * (A ^ 2 - X ^ 2 - Y ^ 2) / (8 * (w ^ 3 / 12 + 0 * L)) / pd = 1 + 12 * k * L / w ^ 3 := by
  subst epd eCn
  grind

end PressureUnderATiltedWaferAbove
